import Mathlib

/-!
# Thermal stress in a cylinder with constant axial temperature curvature

A long, isotropic, linearly elastic cylinder of radius R models a growing silicon crystal. It has a traction-free lateral surface and no net axial force. Its temperature is T = T₀ + gz + a(z²/2 − r²/4), where r is the distance from the axis, z the axial coordinate, T₀ and g constants, and a = ∂²T/∂z². Y is Young's modulus, nu Poisson's ratio and al the linear expansion coefficient, all constant. Far from the ends, with tension positive, the radial, hoop and axial stresses are

sigr = al·Y·a·(r² − R²)/[16(1 + nu)],
sigt = al·Y·a·(3r² − R²)/[16(1 + nu)],
sigz = al·Y·a·(R² − 2r²)/[8(1 + nu)].

The theorems take these formulas as given and assume that r, R, al, Y, a and nu are positive.
-/

open Real

namespace ThermalStressInACylinderWith

/-- The radial, hoop and axial stresses given by these formulas add to zero at every radius r > 0. -/
theorem normal_stresses_sum_to_zero (r R al Y a nu sigr sigt sigz : ℝ) (hr : 0 < r) (hR : 0 < R) (hal : 0 < al) (hY : 0 < Y)
    (ha : 0 < a) (hnu : 0 < nu)
    (esigr : sigr = al * Y * a * (r ^ 2 - R ^ 2) / (16 * (1 + nu)))
    (esigt : sigt = al * Y * a * (3 * r ^ 2 - R ^ 2) / (16 * (1 + nu)))
    (esigz : sigz = al * Y * a * (R ^ 2 - 2 * r ^ 2) / (8 * (1 + nu))) :
    sigr + sigt + sigz = 0 := by
  subst esigz esigt esigr
  field_simp
  ring

/-- At the surface r = R, the axial stress given by its formula is the negative of the hoop stress. -/
theorem surface_axial_stress_eq_neg_hoop_stress (R al Y a nu : ℝ) (hR : 0 < R) (hal : 0 < al) (hY : 0 < Y) (ha : 0 < a) (hnu : 0 < nu) :
    al * Y * a * (R ^ 2 - 2 * R ^ 2) / (8 * (1 + nu)) = -(al * Y * a * (3 * R ^ 2 - R ^ 2) / (16 * (1 + nu))) := by
  field_simp
  ring

end ThermalStressInACylinderWith
